import Mathlib

/-!
# Polynomial products for the radial quadrupole response of a hydrogenic 3p shell

A static external electric field gradient deforms an ion's electron cloud, changing the gradient at the nucleus (Sternheimer shielding). Consider independent nonrelativistic 3p electrons bound to a point nucleus of charge Z, to first order in the gradient, in the radial channel 3p → p. In atomic units, x = Zr is the scaled distance from the nucleus.

The unperturbed reduced radial function (radius times radial wavefunction) is u = K·Upoly·exp(−x/3), where K is a normalisation constant and Upoly = x² − x³/6. Its first-order change is proportional to w = K·(Wpoly − d₃·Upoly)·exp(−x/3). Here Wpoly = −x⁶/6 − 2x⁵ + 36x⁴ is the polynomial part of a particular solution of the first-order radial equation, and the constant d₃ makes w orthogonal to u. The theorems take both polynomials as given and expand the products that enter the orthogonality and shielding integrals.
-/

open Real

namespace PolynomialProductsForTheRadialQuadrupole

/-- For x > 0, the square of the 3p polynomial Upoly = x² − x³/6, which is the polynomial factor of the radial probability density, equals x⁴ − x⁵/3 + x⁶/36. -/
theorem radial_3p_polynomial_squared_expansion (x Upoly : ℝ) (hx : 0 < x) (eUpoly : Upoly = x ^ 2 - x ^ 3 / 6) :
    Upoly ^ 2 = x ^ 4 - x ^ 5 / 3 + x ^ 6 / 36 := by
  subst eUpoly
  ring

/-- For x > 0, the product of the 3p polynomial Upoly and the 3p → p response polynomial Wpoly, taken before orthogonalisation, equals x⁹/36 + x⁸/6 − 8x⁷ + 36x⁶. -/
theorem radial_3p_polynomial_times_response_polynomial_expansion (x Upoly Wpoly : ℝ) (hx : 0 < x) (eUpoly : Upoly = x ^ 2 - x ^ 3 / 6)
    (eWpoly : Wpoly = (-x ^ 6) / 6 - 2 * x ^ 5 + 36 * x ^ 4) :
    Upoly * Wpoly = x ^ 9 / 36 + x ^ 8 / 6 - 8 * x ^ 7 + 36 * x ^ 6 := by
  subst eWpoly eUpoly
  ring

end PolynomialProductsForTheRadialQuadrupole
